import Mathlib

/-!
# Escape of an electron from a cubic potential pocket in a pinned photodiode

An electron moves in one dimension, overdamped, with constant diffusion coefficient D at temperature T. Its potential energy is U(x) = B[3(x/L)² − 2(x/L)³], with the pocket bottom at x = 0 and a barrier of height B at x = L. Starting at x = 0, it reaches an absorbing drain at x_d > L in the mean time

τ = (1/D) ∫ dx₂ ∫ dx₁ exp[(U(x₂) − U(x₁))/kT],

taken over 0 < x₂ < x_d and x₁ < x₂, where k is Boltzmann's constant.

In the theorems, ls = B/kT is the reduced pocket depth. The variables s = x₁/L and r = x₂/L − 1 are the scaled displacements from the pocket bottom and the barrier top. Further, y = x₂/L is the scaled position of the second point, and z = (x₂ − x₁)/L is the scaled separation of the two points.
-/

open Real

namespace EscapeOfAnElectronFromA

/-- For the cubic profile, the exponent (U(x₂) − U(x₁))/kT at x₁ = L·s and x₂ = L(1 + r) is exactly ls − 3·ls·s² + 2·ls·s³ − 3·ls·r² − 2·ls·r³. -/
theorem escape_exponent_about_pocket_bottom_and_barrier_top (s r ls : ℝ) (hls : 0 < ls) :
    ls * (3 * (1 + r) ^ 2 - 2 * (1 + r) ^ 3 - (3 * s ^ 2 - 2 * s ^ 3)) = ls - 3 * ls * s ^ 2 + 2 * ls * s ^ 3 - 3 * ls * r ^ 2 - 2 * ls * r ^ 3 := by
  ring

/-- The product of 2·ls² and 15/(6·ls)³ equals 5/(36·ls). Here 2·ls² is the coefficient of s⁶ in the expansion of exp(2·ls·s³) and 15/(6·ls)³ is the sixth moment of a Gaussian of variance 1/(6·ls), both taken as given. -/
theorem pocket_cubic_term_correction_coefficient (ls : ℝ) (hls : 0 < ls) :
    2 * ls ^ 2 * 15 / (6 * ls) ^ 3 = 5 / (36 * ls) := by
  field_simp
  ring

/-- For two points at scaled positions y − z and y with separation z > 0, the potential energy difference (U(L·y) − U(L(y − z)))/B equals 3z/2 − z³/2 − 6z·(y − (z + 1)/2)². -/
theorem potential_difference_completed_square_at_fixed_separation (y z : ℝ) (hz : 0 < z) :
    3 * y ^ 2 - 2 * y ^ 3 - (3 * (y - z) ^ 2 - 2 * (y - z) ^ 3) = 3 * z / 2 - z ^ 3 / 2 - 6 * z * (y - (z + 1) / 2) ^ 2 := by
  ring

end EscapeOfAnElectronFromA
